import Mathlib

/-!
# Dirac electron in a magnetic field: corrections from a Pauli term

A free electron with an isotropic Dirac spectrum moves in a uniform magnetic field B along z (ħ = v = 1). A Pauli term Δ·T, with T = βΣ_z and Δ = g_a·μ_B·B/2, is added to the minimally coupled Hamiltonian; g_a is the anomalous g factor. In the theorems, dl is Δ, mg is the half-gap m without the Pauli term, and pz is the conserved momentum along z. The symbol kap is the eigenvalue κ of T times the minimally coupled Hamiltonian at pz = 0: κ = −m for Landau level n = 0, and κ = ±√(m² + 2neB) for n ≥ 1, with −e the electron charge. Taken as given are the positive energies √(pz² + (κ + Δ)²), and the propagator (E − H)⁻¹ = T/(m − Δ) on the level n = 0 at E = 0, pz = 0.
-/

open Real

namespace DiracElectronInAMagneticField

/-- For pz > 0, the derivative of the energy √(pz² + (κ + Δ)²) with respect to Δ at Δ = 0 is κ/√(pz² + κ²). -/
theorem energy_derivative_in_pauli_term_at_zero (pz kap : ℝ) (hpz : 0 < pz) (hne : √(pz ^ 2 + kap ^ 2) ≠ 0) :
    deriv (fun dl ↦ √(pz ^ 2 + (kap + dl) ^ 2)) 0 = kap / √(pz ^ 2 + kap ^ 2) := by
  have hder : HasDerivAt (fun dl ↦ √(pz ^ 2 + (kap + dl) ^ 2)) _ 0 :=
    ((((hasDerivAt_id' _).const_add kap).fun_pow 2).const_add (pz ^ 2)).sqrt (by positivity)
  rw [hder.deriv]
  ring

/-- For positive m and Δ with Δ ≠ m, the factor 1/(m − Δ) of the mid-gap propagator equals its minimal-coupling value 1/m times 1 + Δ/m + Δ²/(m(m − Δ)). Here Δ/m is the relative first-order correction and the last term is the exact relative remainder. -/
theorem midgap_propagator_factor_eq_first_order_plus_remainder (mg dl : ℝ) (hmg : 0 < mg) (hdl : 0 < dl) (hne : mg - dl ≠ 0) (hne1 : mg * (mg - dl) ≠ 0) :
    1 / (mg - dl) = (1 + dl / mg + dl ^ 2 / (mg * (mg - dl))) / mg := by
  field_simp
  ring

end DiracElectronInAMagneticField
